import Mathlib

/-!
# Error amplification in a resistance inferred from a reflected pulse

The resistance of a device is inferred from the plateau of a pulse reflected at the end of a lossless line. The line has a known real impedance, and the device is purely resistive on the plateau. The reflection coefficient is the reflected voltage divided by the incident voltage at the device, (Rs − Zs)/(Rs + Zs), where Rs > 0 is the device resistance and Zs > 0 is the line impedance. The only error considered is a small absolute error in this coefficient. The error amplification amp is the factor that multiplies it to give, to first order, the fractional error of the inferred resistance. The ratio r = Rs/Zs is the device resistance in units of the line impedance, and in terms of it amp = (1 + r)²/(2r).
-/

open Real

namespace ErrorAmplificationInAResistanceInferred

/-- The reciprocal of Rs times the derivative of the reflection coefficient with respect to Rs equals (Rs + Zs)²/(2 Rs Zs). -/
theorem amplification_from_reflection_derivative (Rs Zs : ℝ) (hRs : 0 < Rs) (hZs : 0 < Zs)
    (hne : Rs * deriv (fun Rs ↦ (Rs - Zs) / (Rs + Zs)) Rs ≠ 0) :
    1 / (Rs * deriv (fun Rs ↦ (Rs - Zs) / (Rs + Zs)) Rs) = (Rs + Zs) ^ 2 / (2 * Rs * Zs) := by
  have hder : HasDerivAt (fun Rs ↦ (Rs - Zs) / (Rs + Zs)) _ Rs :=
    ((hasDerivAt_id' _).sub_const Zs).fun_div ((hasDerivAt_id' _).add_const Zs) (by positivity)
  rw [hder.deriv]
  simp
  ring

/-- The error amplification (1 + r)²/(2r) is the sum of a term r/2 proportional to the resistance ratio, the constant 1, and a term 1/(2r) inversely proportional to the ratio. -/
theorem amplification_eq_sum_of_three_terms (r amp : ℝ) (hr : 0 < r) (eamp : amp = (1 + r) ^ 2 / (2 * r)) :
    amp = r / 2 + 1 + 1 / (2 * r) := by
  subst eamp
  field_simp
  ring

end ErrorAmplificationInAResistanceInferred
